import Mathlib

/-!
# Stresses in a copper line film at full copper coverage

A film on a wafer consists of parallel copper lines with oxide in the gaps. On cooling, unconstrained copper would shrink by the strain ee relative to the wafer in every direction, and the oxide by nothing. Copper and oxide are modelled as isotropic elastic slabs with uniform stress and no stress normal to the film. Along the lines each slab follows the wafer; across them the strain does so on average over one pitch, and both materials carry the same stress. Young's modulus is ec for copper and ed for oxide, and Poisson's ratio is vc for copper and vd for oxide. The copper fraction of the pitch is set to 1 in the slab formulas, so the oxide fraction appears as 1 − 1.
-/

open Real

namespace StressesInACopperLineFilm

/-- At copper fraction 1, the slab formula for the stress across the lines gives ec · ee / (1 − vc). -/
theorem transverse_stress_at_full_copper_fraction (ec ed ee vc vd : ℝ) (hec : 0 < ec) (hed : 0 < ed) (hee : 0 < ee) (hvc : 0 < vc)
    (hvd : 0 < vd) (hne : 1 * (1 - vc ^ 2) / ec + (1 - 1) * (1 - vd ^ 2) / ed ≠ 0)
    (hne1 : 1 - vc ≠ 0) :
    1 * (1 + vc) * ee / (1 * (1 - vc ^ 2) / ec + (1 - 1) * (1 - vd ^ 2) / ed) = ec * ee / (1 - vc) := by
  grind

/-- At copper fraction 1, the stress along the lines, averaged over copper and oxide according to their fractions, equals ec · ee / (1 − vc). -/
theorem mean_longitudinal_stress_at_full_copper_fraction (ec ed ee vc vd : ℝ) (hec : 0 < ec) (hed : 0 < ed) (hee : 0 < ee) (hvc : 0 < vc)
    (hvd : 0 < vd) (hne : 1 * (1 - vc ^ 2) / ec + (1 - 1) * (1 - vd ^ 2) / ed ≠ 0)
    (hne1 : 1 - vc ≠ 0) :
    1 * (ec * ee + vc * (1 * (1 + vc) * ee / (1 * (1 - vc ^ 2) / ec + (1 - 1) * (1 - vd ^ 2) / ed))) + (1 - 1) * vd * (1 * (1 + vc) * ee / (1 * (1 - vc ^ 2) / ec + (1 - 1) * (1 - vd ^ 2) / ed)) = ec * ee / (1 - vc) := by
  grind

end StressesInACopperLineFilm
